import Mathlib

/-!
# Interband absorption of a tilted Weyl cone from four directions

A Weyl cone has the energies q(t·n_z ± 1), where q is the length and n the direction of the wave vector rescaled by the velocities and ħ, and 0 < t < 1 is the tilt along z. At zero temperature, with chemical potential μ > 0 measured from the node, light of photon energy ħω is absorbed only in directions with n_z > x, where x = (2μ/(ħω) − 1)/t and −1 < x < 1. For a field along axis a, a direction absorbs with strength 1 − n_a².

Four directions represent this cap: n_z is cp or cm1, the larger and the smaller value, each with azimuth 0 and π/2. The sum of their strengths times 3(1 − x)/16 is the relative absorption, which is 1 when all directions absorb.
-/

open Real

namespace InterbandAbsorptionOfATiltedWeyl

/-- For a field along the tilt, the relative absorption computed from the four directions is (2 − 3x + x³)/4. -/
theorem four_direction_absorption_along_tilt (x cm1 cp : ℝ) (ecm1 : cm1 = (1 + x) / 2 - (1 - x) / (2 * √3))
    (ecp : cp = (1 + x) / 2 + (1 - x) / (2 * √3)) :
    3 * (1 - x) / 16 * (2 * (1 - cp ^ 2) + 2 * (1 - cm1 ^ 2)) = (2 - 3 * x + x ^ 3) / 4 := by
  subst ecp ecm1
  grind

/-- For a field perpendicular to the tilt, along x or y, the relative absorption computed from the four directions is (4 − 3x − x³)/8. -/
theorem four_direction_absorption_across_tilt (x cm1 cp : ℝ) (ecm1 : cm1 = (1 + x) / 2 - (1 - x) / (2 * √3))
    (ecp : cp = (1 + x) / 2 + (1 - x) / (2 * √3)) :
    3 * (1 - x) / 16 * (1 + cp ^ 2 + (1 + cm1 ^ 2)) = (4 - 3 * x - x ^ 3) / 8 := by
  subst ecp ecm1
  grind

/-- The polynomial for the relative absorption along the tilt minus the one across it equals −3x(1 − x²)/8. -/
theorem absorption_along_minus_across_tilt (x : ℝ) :
    (2 - 3 * x + x ^ 3) / 4 - (4 - 3 * x - x ^ 3) / 8 = (-3) * x * (1 - x ^ 2) / 8 := by
  ring

end InterbandAbsorptionOfATiltedWeyl
